import Mathlib

/-!
# Energy of a clamped perovskite film with a free surface under misfit strain

A substrate fixes both in-plane strains of a paraelectric (001) cubic perovskite film at the misfit strain u; the top surface is stress-free. P is the polarization along the normal and w the thickness strain. With linear elasticity, the energy per volume is

F = aP² + (c11+c12)·ein² + 2·c12·ein·(w−Q11·P²) + ½·c11·(w−Q11·P²)².

Here a is the unstressed crystal's P² coefficient, c11 and c12 are stiffnesses, Q11 and Q12 are electrostrictive coefficients, and ein = u−Q12·P² is the elastic in-plane strain. The relaxed thickness strain is wmin, the relaxed energy is g, and A = a−2·Q12·Y·u is its P² coefficient, with biaxial modulus Y = c11+c12−2·c12²/c11. The stress-dependent description uses compliances s11 and s12 and adds a term bq·P⁴. The theorems assume a, c11, c12, s11 and s12 positive wherever they occur.
-/

open Real

namespace EnergyOfAClampedPerovskiteFilm

/-- The normal stress ∂F/∂w is zero at the thickness strain wmin = Q11·P² − 2·c12·ein/c11. -/
theorem normal_stress_vanishes_at_relaxed_thickness (a c11 c12 P u Q11 Q12 ein wmin : ℝ) (ha : 0 < a) (hc11 : 0 < c11) (hc12 : 0 < c12)
    (eein : ein = u - Q12 * P ^ 2) (ewmin : wmin = Q11 * P ^ 2 - 2 * c12 * ein / c11) :
    deriv (fun w ↦ a * P ^ 2 + (c11 + c12) * (u - Q12 * P ^ 2) ^ 2 + 2 * c12 * (u - Q12 * P ^ 2) * (w - Q11 * P ^ 2) + c11 * (w - Q11 * P ^ 2) ^ 2 / 2) wmin = 0 := by
  subst ewmin eein
  have hder : HasDerivAt (fun w ↦ a * P ^ 2 + (c11 + c12) * (u - Q12 * P ^ 2) ^ 2 + 2 * c12 * (u - Q12 * P ^ 2) * (w - Q11 * P ^ 2) + c11 * (w - Q11 * P ^ 2) ^ 2 / 2) _ (Q11 * P ^ 2 - 2 * c12 * (u - Q12 * P ^ 2) / c11) :=
    ((((hasDerivAt_id' _).sub_const (Q11 * P ^ 2)).const_mul (2 * c12 * (u - Q12 * P ^ 2))).const_add (a * P ^ 2 + (c11 + c12) * (u - Q12 * P ^ 2) ^ 2)).fun_add (((((hasDerivAt_id' _).sub_const (Q11 * P ^ 2)).fun_pow 2).const_mul c11).div_const 2)
  rw [hder.deriv]
  grind

/-- At w = wmin, the energy F equals g = aP² + Y(u − Q12·P²)², which does not contain Q11. -/
theorem energy_at_relaxed_thickness (a c11 c12 P u Q11 Q12 Y g ein wmin : ℝ) (ha : 0 < a) (hc11 : 0 < c11) (hc12 : 0 < c12)
    (eY : Y = c11 + c12 - 2 * c12 ^ 2 / c11) (eg : g = a * P ^ 2 + Y * (u - Q12 * P ^ 2) ^ 2)
    (eein : ein = u - Q12 * P ^ 2) (ewmin : wmin = Q11 * P ^ 2 - 2 * c12 * ein / c11) :
    a * P ^ 2 + (c11 + c12) * (u - Q12 * P ^ 2) ^ 2 + 2 * c12 * (u - Q12 * P ^ 2) * (wmin - Q11 * P ^ 2) + c11 * (wmin - Q11 * P ^ 2) ^ 2 / 2 = g := by
  subst ewmin eein eg eY
  field_simp
  ring

/-- The biaxial modulus factorizes as Y = (c11 − c12)(c11 + 2·c12)/c11. -/
theorem biaxial_modulus_factorization (c11 c12 Y : ℝ) (hc11 : 0 < c11) (hc12 : 0 < c12)
    (eY : Y = c11 + c12 - 2 * c12 ^ 2 / c11) :
    (c11 - c12) * (c11 + 2 * c12) / c11 = Y := by
  subst eY
  field_simp
  ring

/-- At fixed misfit strain, the derivative of the relaxed energy aP² + Y(u − Q12·P²)² with respect to P is 2AP + 4Y·Q12²·P³, with A = a − 2·Q12·Y·u. -/
theorem polarization_derivative_of_relaxed_energy (a c11 c12 P u Q12 Y A : ℝ) (ha : 0 < a) (hc11 : 0 < c11) (hc12 : 0 < c12)
    (eY : Y = c11 + c12 - 2 * c12 ^ 2 / c11) (eA : A = a - 2 * Q12 * Y * u) :
    deriv (fun P ↦ a * P ^ 2 + (c11 + c12 - 2 * c12 ^ 2 / c11) * (u - Q12 * P ^ 2) ^ 2) P = 2 * A * P + 4 * Y * Q12 ^ 2 * P ^ 3 := by
  subst eA eY
  have hder : HasDerivAt (fun P ↦ a * P ^ 2 + (c11 + c12 - 2 * c12 ^ 2 / c11) * (u - Q12 * P ^ 2) ^ 2) _ P :=
    (((hasDerivAt_id' _).fun_pow 2).const_mul a).fun_add ((((((hasDerivAt_id' _).fun_pow 2).const_mul Q12).const_sub u).fun_pow 2).const_mul (c11 + c12 - 2 * c12 ^ 2 / c11))
  rw [hder.deriv]
  ring

/-- Let G = aP² + bq·P⁴ − (s11 + s12)σ² − 2·Q12·σP² be the energy under equal in-plane stresses σ, with a, s11 and s12 positive. At σ = (u − Q12·P²)/(s11 + s12), the sum G + 2uσ equals aP² + bq·P⁴ + (u − Q12·P²)²/(s11 + s12). -/
theorem stress_dependent_energy_at_fixed_misfit_strain (a s11 s12 P u Q12 bq : ℝ) (ha : 0 < a) (hs11 : 0 < s11) (hs12 : 0 < s12) :
    a * P ^ 2 + bq * P ^ 4 - (s11 + s12) * ((u - Q12 * P ^ 2) / (s11 + s12)) ^ 2 - 2 * Q12 * ((u - Q12 * P ^ 2) / (s11 + s12)) * P ^ 2 + 2 * u * ((u - Q12 * P ^ 2) / (s11 + s12)) = a * P ^ 2 + bq * P ^ 4 + (u - Q12 * P ^ 2) ^ 2 / (s11 + s12) := by
  field_simp
  ring

end EnergyOfAClampedPerovskiteFilm
